import Mathlib

/-!
# Landau energy and polarisation direction in perovskite ferroelectrics

A uniform perovskite ferroelectric with a cubic parent phase (point group m3̄m) is under hydrostatic pressure, without an electric field. Its energy per reference cell, minimised over strain, is taken to be a polynomial in the reduced polarisation p = P/P₀, where P₀ is a fixed scale. The squared components of p along the cube axes are x, y and z, all positive here. The cubic invariants are e1 = x + y + z, e2 = xy + yz + zx and e3 = xyz.

Through sixth order in p, the energy is a combination of its values along the tetragonal [100], orthorhombic [110] and rhombohedral [111] directions at the same e1, with weights wT = (e1³ − 4·e1·e2 + 9·e3)/e1³, wO = 4(e1·e2 − 9·e3)/e1³ and wR = 27·e3/e1³. In an eighth-order model, b2 is the coefficient of e2 and k > 0 that of e2².
-/

open Real

namespace LandauEnergyAndPolarisationDirectionIn

/-- The tetragonal, orthorhombic and rhombohedral weights add up to 1. -/
theorem directional_weights_sum_to_one (x y z e1 e2 e3 wO wR wT : ℝ) (hx : 0 < x) (hy : 0 < y) (hz : 0 < z)
    (ee1 : e1 = x + y + z) (ee2 : e2 = x * y + y * z + z * x) (ee3 : e3 = x * y * z)
    (ewO : wO = 4 * (e1 * e2 - 9 * e3) / e1 ^ 3) (ewR : wR = 27 * e3 / e1 ^ 3)
    (ewT : wT = (e1 ^ 3 - 4 * e1 * e2 + 9 * e3) / e1 ^ 3) :
    wT + wO + wR = 1 := by
  subst ewT ewR ewO ee3 ee2 ee1
  field_simp
  ring

/-- The combination e1·e2 − 9·e3 in the numerator of the orthorhombic weight equals the sum of the squared differences of the squared polarisation components, each multiplied by the remaining squared component. -/
theorem orthorhombic_weight_numerator_eq_sum_of_weighted_squares (x y z e1 e2 e3 : ℝ) (hx : 0 < x) (hy : 0 < y) (hz : 0 < z) (ee1 : e1 = x + y + z)
    (ee2 : e2 = x * y + y * z + z * x) (ee3 : e3 = x * y * z) :
    e1 * e2 - 9 * e3 = x * (y - z) ^ 2 + y * (z - x) ^ 2 + z * (x - y) ^ 2 := by
  subst ee3 ee2 ee1
  ring

/-- The numerator of the tetragonal weight equals (x − y)²(x + y − z) + z(x − z)(y − z), an expression in the squared polarisation components and their differences. -/
theorem tetragonal_weight_numerator_eq_difference_products (x y z e1 e2 e3 : ℝ) (hx : 0 < x) (hy : 0 < y) (hz : 0 < z) (ee1 : e1 = x + y + z)
    (ee2 : e2 = x * y + y * z + z * x) (ee3 : e3 = x * y * z) :
    e1 ^ 3 - 4 * e1 * e2 + 9 * e3 = (x - y) ^ 2 * (x + y - z) + z * (x - z) * (y - z) := by
  subst ee3 ee2 ee1
  ring

/-- The energy terms b2·e2 + k·e2² equal k times the square of the distance of e2 from −b2/(2k), minus the constant b2²/(4k). -/
theorem anisotropy_energy_complete_square (x y z b2 k e2 : ℝ) (hx : 0 < x) (hy : 0 < y) (hz : 0 < z) (hk : 0 < k)
    (ee2 : e2 = x * y + y * z + z * x) :
    b2 * e2 + k * e2 ^ 2 = k * (e2 + b2 / (2 * k)) ^ 2 - b2 ^ 2 / (4 * k) := by
  subst ee2
  field_simp
  ring

end LandauEnergyAndPolarisationDirectionIn
